# Missing ground-state weight bounds the lowest Ritz energy error in finite dimension

A basis that captures more of the ground state can still give the worse energy. Take levels 0, 1 and 2, and bases of one vector each. A vector with weight 1/2 on the ground level and 1/2 on the top level has energy 1. A vector with only 2/5 on the ground level, but the other 3/5 on the middle level, has energy 3/5. Ranking bases by captured weight alone can therefore go wrong when the excited levels differ in energy.

Let H be a Hermitian operator on a finite-dimensional space, with unit ground vector u and energy E0, and let its other levels lie between E1 and Em, with E0 ≤ E1. Let P be the Hermitian projector onto the span of the basis, m the lowest Ritz energy there, and q = 1 − ‖Pu‖² the ground-state weight that the basis misses. Then

(E1 − E0) q ≤ m − E0 ≤ (Em − E0) q.

In configuration interaction, P can select determinants from the full N-electron space of a finite orbital set. The error is then measured against the full result in those orbitals. The step from there to the complete-basis limit is not part of the model.

## Levels, bases and Ritz energies

The space V is a complex inner product space, and the finite type ι labels the levels.

```lean
import Mathlib

open Filter Topology

namespace RitzBasisEnlargement

noncomputable section

variable {V ι : Type*} [NormedAddCommGroup V] [InnerProductSpace ℂ V] [Fintype ι]
```

The spectrum enters through an orthonormal eigenbasis,

H bᵢ = εᵢ bᵢ, with E1 ≤ εᵢ ≤ Em for i ≠ g.

Here g is the label of the ground level, so u is `b g` and E0 is `ε g`. The finite eigenbasis makes V finite-dimensional. E1 and Em are bounds and need not be levels themselves, and the "m" in `Em` is unrelated to the Ritz energy m. Degeneracy is allowed.

```lean
/-- `H` is Hermitian with orthonormal eigenbasis `b` and energies `ε`; the ground level `g` has
energy at most `E1`, and all other levels lie in `[E1, Em]`. -/
structure GroundLevel (H : V →ₗ[ℂ] V) (b : OrthonormalBasis ι ℂ V) (ε : ι → ℝ) (g : ι)
    (E1 Em : ℝ) : Prop where
  symm : H.IsSymmetric
  eig : ∀ i, H (b i) = (ε i : ℂ) • b i
  le : ε g ≤ E1
  window : ∀ i, i ≠ g → E1 ≤ ε i ∧ ε i ≤ Em
```

A basis here is a set of vectors in V, not of one-electron orbitals. It matters only through its span, which is the range of P. The conditions are P† = P and P² = P.

```lean
/-- `P` is a Hermitian projector; its range is the space spanned by the basis in use. -/
structure IsProjector (P : V →ₗ[ℂ] V) : Prop where
  symm : P.IsSymmetric
  idem : ∀ x, P (P x) = P x
```

The energy of a nonzero, possibly unnormalised vector x is

R(x) = ⟨x, Hx⟩ / ‖x‖².

Lean takes the real part to obtain a real number; for Hermitian H nothing is lost.

```lean
/-- The real part of `⟨x, H x⟩ / ⟨x, x⟩` for a nonzero vector `x`; for Hermitian `H` this is the
Rayleigh quotient itself. -/
def rayleigh (H : V →ₗ[ℂ] V) (x : V) : ℝ := (inner ℂ x (H x)).re / ‖x‖ ^ 2
```

The lowest Ritz energy is the least R(x) over nonzero x with Px = x. `IsLowestRitz` says that m is this minimum. This excludes P = 0, whose range has no nonzero vector.

For P ≠ 0 the minimum always exists: V is finite-dimensional, so the unit vectors in the range of P form a compact set, and R is continuous on it. The Lean code does not prove this existence; it takes m as given.

```lean
/-- `m` is the minimum of the Rayleigh quotient over the nonzero vectors fixed by `P`. -/
def IsLowestRitz (H P : V →ₗ[ℂ] V) (m : ℝ) : Prop :=
  IsLeast {r | ∃ x, x ≠ 0 ∧ P x = x ∧ rayleigh H x = r} m
```

## Excess energy is carried by the excited weight

Expand x in the eigenbasis and write wᵢ = |⟨bᵢ, x⟩|². Then

‖x‖² = Σᵢ wᵢ and ⟨x, Hx⟩ = Σᵢ εᵢ wᵢ.

Subtracting E0 ‖x‖² removes the ground term:

⟨x, Hx⟩ − E0 ‖x‖² = Σ_{i≠g} (εᵢ − E0) wᵢ.

Each bracket lies between E1 − E0 and Em − E0, and the remaining weights sum to ‖x‖² − |⟨u, x⟩|². Hence

(E1 − E0)(‖x‖² − |⟨u, x⟩|²) ≤ ⟨x, Hx⟩ − E0 ‖x‖² ≤ (Em − E0)(‖x‖² − |⟨u, x⟩|²).

In the proof, `hn` and `he` are the two expansions, `e1` and `e2` split off the ground level, and `lo` and `hi` bound the excited sum term by term.

```lean
variable {H P Q : V →ₗ[ℂ] V} {b : OrthonormalBasis ι ℂ V} {ε : ι → ℝ} {g : ι} {E1 Em m m' : ℝ}

/-- For any vector `x`, normalised or not, the real part of `⟨x, H x⟩` minus `E0 ‖x‖²` lies between
`E1 - E0` and `Em - E0` times `‖x‖² - |⟨u, x⟩|²`, where `E0 = ε g` and `u = b g`. -/
theorem energy_window (h : GroundLevel H b ε g E1 Em) (x : V) :
    (E1 - ε g) * (‖x‖ ^ 2 - ‖inner ℂ (b g) x‖ ^ 2) ≤ (inner ℂ x (H x)).re - ε g * ‖x‖ ^ 2 ∧
    (inner ℂ x (H x)).re - ε g * ‖x‖ ^ 2 ≤
      (Em - ε g) * (‖x‖ ^ 2 - ‖inner ℂ (b g) x‖ ^ 2) := by
  classical
  obtain ⟨w, hw⟩ : ∃ w : ι → ℝ, ∀ i, w i = ‖inner ℂ (b i) x‖ ^ 2 := ⟨_, fun _ => rfl⟩
  have hw0 : ∀ i, 0 ≤ w i := fun i => by rw [hw]; positivity
  have hn : ‖x‖ ^ 2 = ∑ i, w i := by
    simp_rw [hw]
    exact (b.sum_sq_norm_inner_right x).symm
  -- `⟨x, H x⟩` is the sum of the levels, each multiplied by its weight in x
  have he : (inner ℂ x (H x)).re = ∑ i, ε i * w i := by
    rw [← b.sum_inner_mul_inner x (H x), Complex.re_sum]
    refine Finset.sum_congr rfl fun i _ => ?_
    rw [hw, ← h.symm (b i) x, h.eig, inner_smul_left, ← inner_conj_symm x (b i),
      Complex.conj_ofReal, mul_left_comm, Complex.conj_mul', ← Complex.ofReal_pow,
      ← Complex.ofReal_mul, Complex.ofReal_re]
  -- split off the ground level
  have e1 : ε g * w g + ∑ i ∈ Finset.univ.erase g, ε i * w i = ∑ i, ε i * w i :=
    Finset.add_sum_erase _ (fun i => ε i * w i) (Finset.mem_univ g)
  have e2 : w g + ∑ i ∈ Finset.univ.erase g, w i = ∑ i, w i :=
    Finset.add_sum_erase _ w (Finset.mem_univ g)
  have lo : E1 * ∑ i ∈ Finset.univ.erase g, w i ≤ ∑ i ∈ Finset.univ.erase g, ε i * w i := by
    rw [Finset.mul_sum]
    exact Finset.sum_le_sum fun i hi =>
      mul_le_mul_of_nonneg_right (h.window i (Finset.ne_of_mem_erase hi)).1 (hw0 i)
  have hi : ∑ i ∈ Finset.univ.erase g, ε i * w i ≤ Em * ∑ i ∈ Finset.univ.erase g, w i := by
    rw [Finset.mul_sum]
    exact Finset.sum_le_sum fun i hi =>
      mul_le_mul_of_nonneg_right (h.window i (Finset.ne_of_mem_erase hi)).2 (hw0 i)
  rw [← hw, he, hn, ← e1, ← e2]
  constructor <;> linarith
```

## What the basis can see of the ground vector

If Px = x, then ⟨u, x⟩ = ⟨u, Px⟩ = ⟨Pu, x⟩, and the Cauchy–Schwarz inequality gives

|⟨u, x⟩|² ≤ ‖Pu‖² ‖x‖².

```lean
/-- A vector `x` in the range of a Hermitian projector `P` overlaps `u` by at most `‖P u‖ ‖x‖`; both
sides are squared here. -/
theorem overlap_le (hP : IsProjector P) (u : V) {x : V} (hx : P x = x) :
    ‖inner ℂ u x‖ ^ 2 ≤ ‖P u‖ ^ 2 * ‖x‖ ^ 2 := by
  have h1 : inner ℂ u x = inner ℂ (P u) x := by rw [hP.symm u x, hx]
  rw [h1, ← mul_pow]
  exact pow_le_pow_left₀ (norm_nonneg _) (norm_inner_le_norm _ _) 2
```

For the vector Pu itself the overlap is known exactly:

⟨u, Pu⟩ = ⟨u, P²u⟩ = ⟨Pu, Pu⟩ = ‖Pu‖².

```lean
/-- For a Hermitian projector `P`, the overlap of `u` with `P u` has modulus `‖P u‖²`. -/
theorem overlap_projection (hP : IsProjector P) (u : V) : ‖inner ℂ u (P u)‖ = ‖P u‖ ^ 2 := by
  have h1 : inner ℂ u (P u) = inner ℂ (P u) (P u) := by rw [hP.symm u (P u), hP.idem]
  rw [h1, inner_self_eq_norm_sq_to_K]
  simp
```

## The two-sided bound

Let x be a minimiser, so that ⟨x, Hx⟩ = m ‖x‖². Since E1 ≥ E0, the energy window and the overlap bound give

(m − E0) ‖x‖² ≥ (E1 − E0)(‖x‖² − |⟨u, x⟩|²) ≥ (E1 − E0) q ‖x‖².

Dividing by ‖x‖² gives the lower bound.

For the upper bound, put s = ‖Pu‖² and suppose first that s > 0. The trial vector Pu has squared norm s and squared overlap s² with u, so

(m − E0) s ≤ (Em − E0)(s − s²) = (Em − E0) s q.

Divide by s. If Pu = 0, then q = 1 and the minimiser is orthogonal to u; the energy window for x gives m − E0 ≤ Em − E0.

In Lean, `hm.1` supplies the minimiser, `hm.2` compares m with the trial energy, and `le_of_mul_le_mul_right` performs the divisions.

```lean
/-- The error of the lowest Ritz energy lies between `E1 - E0` and `Em - E0` times the weight
`1 - ‖P u‖²` of the ground vector `u = b g` that the basis misses, where `E0 = ε g`. -/
theorem ritz_error_bounds (h : GroundLevel H b ε g E1 Em) (hP : IsProjector P)
    (hm : IsLowestRitz H P m) :
    (E1 - ε g) * (1 - ‖P (b g)‖ ^ 2) ≤ m - ε g ∧
    m - ε g ≤ (Em - ε g) * (1 - ‖P (b g)‖ ^ 2) := by
  obtain ⟨x, hx, hPx, hr⟩ := hm.1
  have hx2 : 0 < ‖x‖ ^ 2 := pow_pos (norm_pos_iff.2 hx) 2
  have hw := energy_window h x
  have ho := overlap_le hP (b g) hPx
  rw [(div_eq_iff hx2.ne').1 hr] at hw
  constructor
  · -- the minimiser cannot overlap u by more than the basis allows
    have h1 := mul_le_mul_of_nonneg_left ho (sub_nonneg.2 h.le)
    refine le_of_mul_le_mul_right ?_ hx2
    linarith [hw.1]
  · by_cases hu : P (b g) = 0
    · -- the whole range is orthogonal to u
      rw [hu, norm_zero] at ho ⊢
      have hc : ‖inner ℂ (b g) x‖ ^ 2 = 0 := le_antisymm (by linarith) (sq_nonneg _)
      rw [hc] at hw
      refine le_of_mul_le_mul_right ?_ hx2
      linarith [hw.2]
    · -- the projected ground vector serves as trial vector
      have hs : 0 < ‖P (b g)‖ ^ 2 := pow_pos (norm_pos_iff.2 hu) 2
      have h2 := (le_div_iff₀ hs).1 (hm.2 ⟨P (b g), hu, hP.idem _, rfl⟩)
      have h3 := (energy_window h (P (b g))).2
      rw [overlap_projection hP] at h3
      refine le_of_mul_le_mul_right ?_ hs
      linarith
```

## Comparing two bases

Let Q project onto a second basis span, with lowest Ritz energy m′, and write q_P and q_Q for the missing weights. If (Em − E0) q_Q < (E1 − E0) q_P, then

m′ − E0 ≤ (Em − E0) q_Q < (E1 − E0) q_P ≤ m − E0,

so m′ < m. Neither span has to contain the other.

```lean
/-- The basis of `Q` gives a strictly lower Ritz energy than that of `P` if its missing weight
times `Em - E0` is below the missing weight of `P` times `E1 - E0`. -/
theorem ritz_strict_improvement (h : GroundLevel H b ε g E1 Em) (hP : IsProjector P)
    (hQ : IsProjector Q) (hm : IsLowestRitz H P m) (hm' : IsLowestRitz H Q m')
    (hlt : (Em - ε g) * (1 - ‖Q (b g)‖ ^ 2) < (E1 - ε g) * (1 - ‖P (b g)‖ ^ 2)) : m' < m := by
  linarith [(ritz_error_bounds h hP hm).1, (ritz_error_bounds h hQ hm').2]
```

## Convergence of energy and weight

For a sequence of projectors pₖ with lowest Ritz energies eₖ, let sₖ = ‖pₖu‖². The overlap identity and Cauchy–Schwarz give sₖ ≤ ‖pₖu‖, hence sₖ ≤ 1. If E0 < E1, the bounds rearrange to

1 − (eₖ − E0)/(E1 − E0) ≤ sₖ ≤ 1,

E0 ≤ eₖ ≤ E0 + (Em − E0)(1 − sₖ).

Squeezing shows that eₖ → E0 exactly when sₖ → 1. The gap rules out a second level at E0, whose eigenvector alone would give the energy E0 with sₖ = 0. All the spans lie in the same finite-dimensional V.

```lean
/-- With a gap `E0 < E1`, the lowest Ritz energies of a sequence of bases converge to `E0` if and
only if the captured ground-state weight converges to one. -/
theorem ritz_tendsto_iff (h : GroundLevel H b ε g E1 Em) (hgap : ε g < E1)
    {p : ℕ → V →ₗ[ℂ] V} {e : ℕ → ℝ} (hp : ∀ k, IsProjector (p k))
    (he : ∀ k, IsLowestRitz H (p k) (e k)) :
    Tendsto e atTop (𝓝 (ε g)) ↔ Tendsto (fun k => ‖p k (b g)‖ ^ 2) atTop (𝓝 1) := by
  have hg : 0 < E1 - ε g := sub_pos.2 hgap
  have hb := fun k => ritz_error_bounds h (hp k) (he k)
  have hle : ∀ k, ‖p k (b g)‖ ^ 2 ≤ 1 := by
    intro k
    have h1 := norm_inner_le_norm (𝕜 := ℂ) (b g) (p k (b g))
    rw [overlap_projection (hp k), b.orthonormal.1 g, one_mul] at h1
    nlinarith [sq_nonneg (‖p k (b g)‖ - 1)]
  constructor <;> intro ht
  · have hl : Tendsto (fun k => 1 - (e k - ε g) / (E1 - ε g)) atTop (𝓝 1) := by
      simpa using ((ht.sub_const (ε g)).div_const (E1 - ε g)).const_sub 1
    refine tendsto_of_tendsto_of_tendsto_of_le_of_le hl tendsto_const_nhds (fun k => ?_) hle
    have h1 : 1 - ‖p k (b g)‖ ^ 2 ≤ (e k - ε g) / (E1 - ε g) :=
      (le_div_iff₀ hg).2 (by linarith [(hb k).1])
    change 1 - (e k - ε g) / (E1 - ε g) ≤ ‖p k (b g)‖ ^ 2
    linarith
  · have hl : Tendsto (fun k => ε g + (Em - ε g) * (1 - ‖p k (b g)‖ ^ 2)) atTop (𝓝 (ε g)) := by
      simpa using ((ht.const_sub 1).const_mul (Em - ε g)).const_add (ε g)
    refine tendsto_of_tendsto_of_tendsto_of_le_of_le tendsto_const_nhds hl
      (fun k => ?_) (fun k => ?_)
    · change ε g ≤ e k
      linarith [(hb k).1, mul_nonneg hg.le (sub_nonneg.2 (hle k))]
    · change e k ≤ ε g + (Em - ε g) * (1 - ‖p k (b g)‖ ^ 2)
      linarith [(hb k).2]
```

## Three levels with numbers

Take H = diag(0, 1, 2), so that E0 = 0, E1 = 1, Em = 2 and u = (1, 0, 0).

```lean
/-- The three-level Hamiltonian `diag(0, 1, 2)`. -/
def threeLevel : EuclideanSpace ℂ (Fin 3) →ₗ[ℂ] EuclideanSpace ℂ (Fin 3) where
  toFun v := !₂[0, v 1, 2 * v 2]
  map_add' x y := by ext i; fin_cases i <;> simp [mul_add]
  map_smul' c x := by ext i; fin_cases i <;> simp [mul_left_comm]
```

Let the basis be the single normalised vector (1, 1, 0)/√2. Its projector sends (v₀, v₁, v₂) to ((v₀ + v₁)/2, (v₀ + v₁)/2, 0).

```lean
/-- The projector onto the line spanned by `(1, 1, 0)`. -/
def mixedLine : EuclideanSpace ℂ (Fin 3) →ₗ[ℂ] EuclideanSpace ℂ (Fin 3) where
  toFun v := !₂[(v 0 + v 1) / 2, (v 0 + v 1) / 2, 0]
  map_add' x y := by ext i; fin_cases i <;> simp <;> ring
  map_smul' c x := by ext i; fin_cases i <;> simp <;> ring
```

Here Pu = (1/2, 1/2, 0), so ‖Pu‖² = 1/2 and q = 1/2. Every nonzero vector in the range has the form (a, a, 0), with energy |a|²/(2|a|²) = 1/2. The bounds read

1/2 ≤ 1/2 ≤ 1,

and the lower one is attained. The theorem below confirms the hypotheses and the value m = 1/2: `hR` computes the common Rayleigh quotient, and the rest is checked by components.

```lean
/-- The three-level Hamiltonian and the projector onto the line of `(1, 1, 0)` meet the
hypotheses, with lowest Ritz energy `1/2`. -/
theorem ritz_error_bounds_witness :
    GroundLevel threeLevel (EuclideanSpace.basisFun (Fin 3) ℂ) ![0, 1, 2] 0 1 2 ∧
    IsProjector mixedLine ∧ IsLowestRitz threeLevel mixedLine (1 / 2) := by
  have c2 : (starRingEnd ℂ) 2 = 2 := map_ofNat (starRingEnd ℂ) 2
  -- every nonzero vector on the line has the same Rayleigh quotient
  have hR : ∀ x, x ≠ 0 → mixedLine x = x → rayleigh threeLevel x = 1 / 2 := by
    intro x hx0 hx
    have h0 : (x 0 + x 1) / 2 = x 0 := congrArg (fun w : EuclideanSpace ℂ (Fin 3) => w 0) hx
    have h2 : 0 = x 2 := congrArg (fun w : EuclideanSpace ℂ (Fin 3) => w 2) hx
    have h1 : x 1 = x 0 := by linear_combination 2 * h0
    have hn : ‖x‖ ^ 2 = 2 * ‖x 0‖ ^ 2 := by
      rw [EuclideanSpace.norm_sq_eq, Fin.sum_univ_three, h1, ← h2, norm_zero]
      ring
    have he : inner ℂ x (threeLevel x) = ((‖x 0‖ ^ 2 : ℝ) : ℂ) := by
      simp [threeLevel, PiLp.inner_apply, Fin.sum_univ_three, h1, ← h2, Complex.mul_conj']
    rw [rayleigh, he, Complex.ofReal_re, div_eq_iff (pow_pos (norm_pos_iff.2 hx0) 2).ne', hn]
    ring
  refine ⟨⟨?_, ?_, by simp, ?_⟩, ⟨?_, ?_⟩, ⟨!₂[1, 1, 0], ?_, ?_, hR _ ?_ ?_⟩, ?_⟩
  · intro x y
    simp [threeLevel, PiLp.inner_apply, Fin.sum_univ_three]
    rw [c2]
    ring
  · intro i
    ext j
    fin_cases i <;> fin_cases j <;> simp [threeLevel]
  · intro i hi
    fin_cases i
    · exact absurd rfl hi
    · norm_num
    · norm_num
  · intro x y
    simp [mixedLine, PiLp.inner_apply, Fin.sum_univ_three]
    rw [c2]
    ring
  · intro x
    ext i
    fin_cases i <;> simp [mixedLine]
  iterate 2
    · intro h
      simpa using congrArg (fun w : EuclideanSpace ℂ (Fin 3) => w 0) h
    · ext i
      fin_cases i <;> norm_num [mixedLine]
  · rintro r ⟨x, hx0, hx, rfl⟩
    exact (hR x hx0 hx).ge

end

end RitzBasisEnlargement
```

```lean
#print axioms RitzBasisEnlargement.ritz_error_bounds
#print axioms RitzBasisEnlargement.ritz_strict_improvement
#print axioms RitzBasisEnlargement.ritz_tendsto_iff
```

```
'RitzBasisEnlargement.ritz_error_bounds' depends on axioms: [propext, Classical.choice, Quot.sound]
'RitzBasisEnlargement.ritz_strict_improvement' depends on axioms: [propext, Classical.choice, Quot.sound]
'RitzBasisEnlargement.ritz_tendsto_iff' depends on axioms: [propext, Classical.choice, Quot.sound]
```
